import Mathlib

/-!
# Logarithmic slope of the steady nucleation rate in electrodeposition

Metal clusters form on active sites of an electrode at fixed temperature T, one atom at a time. Empty sites have the fixed density N₀, and a cluster that reaches three atoms counts as a nucleus and leaves the chain. The variable y = ze|η|/kT is the reduced overpotential, for ion charge ze and overpotential η < 0. The works of forming a one-atom and a two-atom cluster at η = 0, divided by kT, are q1 and q2. Every size gains atoms at the frequency ν·exp(al·y), where al is the cathodic transfer coefficient; detailed balance fixes the losses. The steady nucleation rate per area is then J = νN₀/(exp(−al·y)·Q). Q is the sum of the terms 1, exp(q1 − y) and exp(q2 − 2y) for the sizes n = 0, 1, 2. With these terms divided by Q as weights, mean1 is the average of n and mean2 that of n².
-/

open Real

namespace LogarithmicSlopeOfTheSteadyNucleation

/-- The derivative of ln(J/(νN₀)) with respect to the reduced overpotential y equals the weighted mean cluster size plus the transfer coefficient. -/
theorem log_rate_slope_eq_mean_size_add_transfer_coefficient (y al q1 q2 Q mean1 : ℝ) (hy : 0 < y) (hal : 0 < al) (hq1 : 0 < q1) (hq2 : 0 < q2)
    (eQ : Q = 1 + exp (q1 - y) + exp (q2 - 2 * y))
    (emean1 : mean1 = (exp (q1 - y) + 2 * exp (q2 - 2 * y)) / Q) :
    deriv (fun y ↦ -log (exp ((-al) * y) * (1 + exp (q1 - y) + exp (q2 - 2 * y)))) y = mean1 + al := by
  subst emean1 eQ
  have hder : HasDerivAt (fun y ↦ -log (exp ((-al) * y) * (1 + exp (q1 - y) + exp (q2 - 2 * y)))) _ y :=
    ((((hasDerivAt_id' _).const_mul (-al)).exp.fun_mul ((((hasDerivAt_id' _).const_sub q1).exp.const_add 1).fun_add (((hasDerivAt_id' _).const_mul 2).const_sub q2).exp)).log (by positivity)).fun_neg
  rw [hder.deriv]
  field_simp
  ring

/-- The derivative of the weighted mean cluster size with respect to the reduced overpotential y equals minus the variance of the cluster size, written as mean1² − mean2. -/
theorem mean_size_slope_eq_neg_variance (y q1 q2 Q mean1 mean2 : ℝ) (hy : 0 < y) (hq1 : 0 < q1) (hq2 : 0 < q2)
    (eQ : Q = 1 + exp (q1 - y) + exp (q2 - 2 * y))
    (emean1 : mean1 = (exp (q1 - y) + 2 * exp (q2 - 2 * y)) / Q)
    (emean2 : mean2 = (exp (q1 - y) + 4 * exp (q2 - 2 * y)) / Q) :
    deriv (fun y ↦ (exp (q1 - y) + 2 * exp (q2 - 2 * y)) / (1 + exp (q1 - y) + exp (q2 - 2 * y))) y = mean1 ^ 2 - mean2 := by
  subst emean2 emean1 eQ
  have hder : HasDerivAt (fun y ↦ (exp (q1 - y) + 2 * exp (q2 - 2 * y)) / (1 + exp (q1 - y) + exp (q2 - 2 * y))) _ y :=
    (((hasDerivAt_id' _).const_sub q1).exp.fun_add ((((hasDerivAt_id' _).const_mul 2).const_sub q2).exp.const_mul 2)).fun_div ((((hasDerivAt_id' _).const_sub q1).exp.const_add 1).fun_add (((hasDerivAt_id' _).const_mul 2).const_sub q2).exp) (by positivity)
  rw [hder.deriv]
  field_simp
  ring

end LogarithmicSlopeOfTheSteadyNucleation
